import Mathlib

/-!
# Logarithmic derivatives of the l = 1 radial functions in a finite spherical well

An electron of effective mass m in a spherical quantum dot is modelled by a potential −V₀ inside radius a and 0 outside. The variable r is the distance from the centre in units of a, so the boundary is r = 1. A bound state of energy −V₀ < E < 0 is written ψ = u(r)Yₗₘ/r. The dimensionless inner wave number is x = a√(2m(E + V₀))/ħ, and the dimensionless outer decay constant is q = a√(−2mE)/ħ. For l = 1, up to constant factors, the regular inner solution is taken as u = sin(xr)/(xr) − cos(xr) and the decaying outer solution as u = exp(−qr)(1 + 1/(qr)). A bound state requires u′/u to match at r = 1, where the prime denotes d/dr. The theorems evaluate the two sides of this condition, each with 1 added.
-/

open Real

namespace LogarithmicDerivativesOfTheLRadial

/-- For x > 0 and sin x − x cos x ≠ 0, the inner l = 1 function u = sin(xr)/(xr) − cos(xr) satisfies u′/u + 1 = x² sin x/(sin x − x cos x) at the boundary r = 1. -/
theorem inner_l1_log_derivative_plus_one (x : ℝ) (hx : 0 < x) (hne : sin x / x - cos x ≠ 0) (hne1 : sin x - x * cos x ≠ 0) :
    deriv (fun r ↦ sin (x * r) / (x * r) - cos (x * r)) 1 / (sin x / x - cos x) + 1 = x ^ 2 * sin x / (sin x - x * cos x) := by
  have hder : HasDerivAt (fun r ↦ sin (x * r) / (x * r) - cos (x * r)) _ 1 :=
    (((hasDerivAt_id' _).const_mul x).sin.fun_div ((hasDerivAt_id' _).const_mul x) (by positivity)).fun_sub ((hasDerivAt_id' _).const_mul x).cos
  rw [hder.deriv]
  field_simp
  ring

/-- For q > 0, the outer l = 1 function u = exp(−qr)(1 + 1/(qr)) satisfies u′/u + 1 = −q²/(1 + q) at the boundary r = 1. -/
theorem outer_l1_log_derivative_plus_one (q : ℝ) (hq : 0 < q) :
    deriv (fun r ↦ exp ((-q) * r) * (1 + 1 / (q * r))) 1 / (exp (-q) * (1 + 1 / q)) + 1 = (-q ^ 2) / (1 + q) := by
  have hder : HasDerivAt (fun r ↦ exp ((-q) * r) * (1 + 1 / (q * r))) _ 1 :=
    ((hasDerivAt_id' _).const_mul (-q)).exp.fun_mul (((hasDerivAt_const _ 1).fun_div ((hasDerivAt_id' _).const_mul q) (by positivity)).const_add 1)
  rw [hder.deriv]
  field_simp
  ring

end LogarithmicDerivativesOfTheLRadial
